import Mathlib

/-!
# Three-particle cumulant and reconstruction residuals in a two-site model of H₂

H₂ is modelled by two sites with hopping −t and on-site repulsion U (t, U > 0); gg = U/(4t). Spin orbitals 1, 2 are even (↑, ↓) and 3, 4 odd (↑, ↓). The ground state is cos(φ/2)|12⟩ − sin(φ/2)|34⟩ with tan φ = gg; Cg = cos φ, Sg = sin φ, xg = Sg/2.

K3g is the diagonal element K₃(123) of the connected part K₃ of ⟨a†a†a†aaa⟩; L₃ = K₃/6 is the cumulant of the three-particle reduced density matrix. The Valdemoro reconstruction sets K₃ to zero; the Nakatsuji–Yasuda reconstruction replaces it with products of two-particle cumulants. rV and rN are their respective residuals ⟨[a†₁a†₂a₄a₃, H]⟩ of the anti-Hermitian equation, divided by 2t and evaluated with the exact ground-state one- and two-particle density matrices. The closed forms of Cg, Sg, K3g, rV and rN are taken as hypotheses.
-/

open Real

namespace ThreeParticleCumulantAndReconstructionResiduals

/-- Given K₃(123) = xg²·Cg, the ground-state cumulant element L₃(123) = K₃(123)/6 equals gg²/[24(1 + gg²)^(3/2)] for every positive coupling gg. -/
theorem three_particle_cumulant_in_terms_of_coupling (gg Cg Sg xg K3g : ℝ) (hgg : 0 < gg) (eCg : Cg = 1 / √(1 + gg ^ 2))
    (eSg : Sg = gg / √(1 + gg ^ 2)) (exg : xg = Sg / 2) (eK3g : K3g = xg ^ 2 * Cg) :
    K3g / 6 = gg ^ 2 / (24 * (√(1 + gg ^ 2)) ^ 3) := by
  subst eK3g exg eSg eCg
  ring

/-- For positive coupling gg, the ratio of the Nakatsuji–Yasuda residual rN = gg·Sg²(1 − Cg)(1 + 3Cg)/2 to the Valdemoro residual rV = gg·Sg²·Cg is (1 − Cg)(1 + 3Cg)/(2Cg). -/
theorem nakatsuji_yasuda_to_valdemoro_residual_ratio (gg Cg Sg rN rV : ℝ) (hgg : 0 < gg) (eCg : Cg = 1 / √(1 + gg ^ 2))
    (eSg : Sg = gg / √(1 + gg ^ 2)) (erN : rN = gg * Sg ^ 2 * (1 - Cg) * (1 + 3 * Cg) / 2)
    (erV : rV = gg * Sg ^ 2 * Cg) :
    rN / rV = (1 - Cg) * (1 + 3 * Cg) / (2 * Cg) := by
  subst erV erN eSg eCg
  field_simp

end ThreeParticleCumulantAndReconstructionResiduals
